import Mathlib

/-!
# Ray heights and wave phase near the focus of a lens with spherical aberration

A round lens with third-order spherical aberration coefficient Cg images a monoenergetic axial point source into field-free space. A ray converges with slope th, and ag is the tangent of the aperture half-angle. The distance zg runs from the paraxial focus towards the lens. The premise is that the ray crosses the axis at distance Cg·th², so its signed height at zg is zg·th − Cg·th³. The scaled slope is u = th/ag, with u = 1 for the edge ray, and the scaled defocus is ze = zg/(Cg·ag²). Scaled heights are measured in units of Cg·ag³. For a paraxial scalar wave of wavelength lg, the path error is zg·th²/2 − Cg·th⁴/4, the phase is 2π/lg times the path error, and sv = u² is the squared scaled slope. All variables are taken positive.
-/

open Real

namespace RayHeightsAndWavePhaseNear

/-- At distance ze·Cg·ag² from the paraxial focus, the ray of slope ag·u has signed height Cg·ag³·(ze·u − u³). -/
theorem ray_height_in_scaled_variables (u ze Cg ag : ℝ) (hu : 0 < u) (hze : 0 < ze) (hCg : 0 < Cg) (hag : 0 < ag) :
    ze * Cg * ag ^ 2 * (ag * u) - Cg * (ag * u) ^ 3 = Cg * ag ^ 3 * (ze * u - u ^ 3) := by
  ring

/-- The derivative of the scaled height ze·u − u³ with respect to u vanishes at u = √(ze/3). -/
theorem scaled_height_stationary_at_sqrt_third_of_defocus (ze : ℝ) (hze : 0 < ze) :
    deriv (fun u ↦ ze * u - u ^ 3) (√(ze / 3)) + 1 = 1 := by
  have hder : HasDerivAt (fun u ↦ ze * u - u ^ 3) _ (√(ze / 3)) :=
    ((hasDerivAt_id' _).const_mul ze).fun_sub ((hasDerivAt_id' _).fun_pow 3)
  rw [hder.deriv]
  rw [Real.sq_sqrt (by positivity)]
  ring

/-- At the stationary point u = √(ze/3), the scaled height ze·u − u³ equals 2·(√(ze/3))³. -/
theorem scaled_height_of_stationary_ray (ze : ℝ) (hze : 0 < ze) :
    ze * √(ze / 3) - (√(ze / 3)) ^ 3 = 2 * (√(ze / 3)) ^ 3 := by
  field_simp
  rw [Real.sq_sqrt (by positivity)]
  ring

/-- The squared scaled height of the stationary ray minus that of the edge ray, (1 − ze)², equals (4·ze − 3)·(ze − 3)²/27. -/
theorem stationary_minus_edge_squared_height_factorization (ze : ℝ) (hze : 0 < ze) :
    (2 * (√(ze / 3)) ^ 3) ^ 2 - (1 - ze) ^ 2 = (4 * ze - 3) * (ze - 3) ^ 2 / 27 := by
  grind

/-- The derivative of the path error with respect to the slope th is the signed ray height zg·th − Cg·th³. -/
theorem path_error_derivative_eq_ray_height (th zg Cg : ℝ) (hth : 0 < th) (hzg : 0 < zg) (hCg : 0 < Cg) :
    deriv (fun th ↦ zg * th ^ 2 / 2 - Cg * th ^ 4 / 4) th = zg * th - Cg * th ^ 3 := by
  have hder : HasDerivAt (fun th ↦ zg * th ^ 2 / 2 - Cg * th ^ 4 / 4) _ th :=
    ((((hasDerivAt_id' _).fun_pow 2).const_mul zg).div_const 2).fun_sub ((((hasDerivAt_id' _).fun_pow 4).const_mul Cg).div_const 4)
  rw [hder.deriv]
  ring

/-- At distance ze·Cg·ag² from the paraxial focus and slope ag·√sv, the phase due to the path error equals π·q·(ze·sv − sv²/2), where q = Cg·ag⁴/lg. -/
theorem phase_in_scaled_variables (ze sv Cg ag lg : ℝ) (hze : 0 < ze) (hsv : 0 < sv) (hCg : 0 < Cg) (hag : 0 < ag)
    (hlg : 0 < lg) :
    2 * π / lg * (ze * Cg * ag ^ 2 * (ag * √sv) ^ 2 / 2 - Cg * (ag * √sv) ^ 4 / 4) = π * (Cg * ag ^ 4 / lg) * (ze * sv - sv ^ 2 / 2) := by
  field_simp
  rw [Real.sq_sqrt (by positivity)]
  ring

end RayHeightsAndWavePhaseNear
